import Mathlib

/-!
# Electron density at a polarised AlGaN/GaN interface

An AlGaN barrier of thickness tt and absolute permittivity ep lies on GaN, with fixed polarisation charges per area −sg at its surface and +sg at the interface. At zero temperature, surface donors release nn electrons per area into a parabolic subband at the interface. The structure is neutral and the field is confined to the barrier. The elementary charge is qs. The donor states start at depth ed below the barrier's conduction-band edge and extend deeper with constant density n0s per area and energy; gs is that of the subband. The GaN band edge lies dc below the barrier's at the interface. Usym is the energy per area, Ksym its second derivative with respect to nn, and nres its stationary point, the equilibrium density for tt above the critical thickness tcs. tss is the length ep·(1/n0s + 1/gs)/qs².
-/

open Real

namespace ElectronDensityAtAPolarisedAlgan

/-- The energy per area at transferred density nn equals its value at nres plus half of Ksym times the square of nn − nres. -/
theorem energy_eq_stationary_value_add_square (qs sg ep tt ed dc n0s gs nn Ksym Usym nres : ℝ) (hqs : 0 < qs) (hsg : 0 < sg)
    (hep : 0 < ep) (htt : 0 < tt) (hed : 0 < ed) (hdc : 0 < dc) (hn0s : 0 < n0s)
    (hgs : 0 < gs) (hnn : 0 < nn) (eKsym : Ksym = qs ^ 2 * tt / ep + 1 / n0s + 1 / gs)
    (eUsym : Usym = (sg - qs * nn) ^ 2 * tt / (2 * ep) + (ed - dc) * nn + nn ^ 2 / (2 * n0s) + nn ^ 2 / (2 * gs))
    (enres : nres = (qs * sg * tt / ep - (ed - dc)) / Ksym) :
    Usym = (sg - qs * nres) ^ 2 * tt / (2 * ep) + (ed - dc) * nres + nres ^ 2 / (2 * n0s) + nres ^ 2 / (2 * gs) + Ksym * (nn - nres) ^ 2 / 2 := by
  subst enres eUsym eKsym
  field_simp
  ring

/-- The electron charge per area qs·nres, taken as a magnitude, equals sg times the ratio of tt − tcs to tt + tss. -/
theorem electron_charge_eq_thickness_ratio (qs sg ep tt ed dc n0s gs Ksym nres tcs tss : ℝ) (hqs : 0 < qs) (hsg : 0 < sg)
    (hep : 0 < ep) (htt : 0 < tt) (hed : 0 < ed) (hdc : 0 < dc) (hn0s : 0 < n0s)
    (hgs : 0 < gs) (eKsym : Ksym = qs ^ 2 * tt / ep + 1 / n0s + 1 / gs)
    (enres : nres = (qs * sg * tt / ep - (ed - dc)) / Ksym)
    (etcs : tcs = ep * (ed - dc) / (qs * sg)) (etss : tss = ep * (1 / n0s + 1 / gs) / qs ^ 2) :
    qs * nres = sg * (tt - tcs) / (tt + tss) := by
  subst etss etcs enres eKsym
  field_simp
  ring

/-- The derivative of the electron density formula with respect to the barrier thickness is sg·(tcs + tss)/(qs·(tt + tss)²). -/
theorem deriv_electron_density_wrt_thickness (qs sg ep tt ed dc n0s gs tcs tss : ℝ) (hqs : 0 < qs) (hsg : 0 < sg) (hep : 0 < ep)
    (htt : 0 < tt) (hed : 0 < ed) (hdc : 0 < dc) (hn0s : 0 < n0s) (hgs : 0 < gs)
    (etcs : tcs = ep * (ed - dc) / (qs * sg)) (etss : tss = ep * (1 / n0s + 1 / gs) / qs ^ 2) :
    deriv (fun tt ↦ (qs * sg * tt / ep - (ed - dc)) / (qs ^ 2 * tt / ep + 1 / n0s + 1 / gs)) tt = sg * (tcs + tss) / (qs * (tt + tss) ^ 2) := by
  subst etss etcs
  have hder : HasDerivAt (fun tt ↦ (qs * sg * tt / ep - (ed - dc)) / (qs ^ 2 * tt / ep + 1 / n0s + 1 / gs)) _ tt :=
    ((((hasDerivAt_id' _).const_mul (qs * sg)).div_const ep).sub_const (ed - dc)).fun_div (((((hasDerivAt_id' _).const_mul (qs ^ 2)).div_const ep).add_const (1 / n0s)).add_const (1 / gs)) (by positivity)
  rw [hder.deriv]
  field_simp
  ring

end ElectronDensityAtAPolarisedAlgan
